import Mathlib

/-!
# Phonon-assisted light absorption in a clean metal: velocity difference and conductivity

In a clean one-band metal at zero temperature, an electron absorbs a photon and emits a phonon, treated to lowest order in both couplings. Densities of states, velocities and couplings keep their Fermi-level values. The light has angular frequency w and electric field amplitude F0; hb is the reduced Planck constant. The electron starts with energy e1 and x-velocity v1 and ends with x-velocity vp; e1 + hb·w is the final electron energy plus the phonon energy. The electron charge is −q, Vol is the volume, Nf the Fermi-level density of states for one spin in Vol, and v2 the Fermi-surface average of the squared x-velocity. J0 stands for the integral of (w − Ω)·α_tr²F(Ω) over the phonon frequency Ω from 0 to w, where α_tr²F is the dimensionless transport spectral function; it enters as a positive number.
-/

open Real

namespace PhononAssistedLightAbsorptionInA

/-- The initial velocity divided by the energy denominator for absorbing the photon first, plus the final velocity divided by the one for emitting the phonon first, equals the velocity difference v1 − vp divided by the photon energy. -/
theorem photon_phonon_orderings_give_velocity_difference (w hb e1 v1 vp : ℝ) (hw : 0 < w) (hhb : 0 < hb) (he1 : 0 < e1) (hv1 : 0 < v1)
    (hvp : 0 < vp) (hne : e1 + hb * w - e1 ≠ 0) (hne1 : e1 - (e1 + hb * w) ≠ 0) :
    v1 / (e1 + hb * w - e1) + vp / (e1 - (e1 + hb * w)) = (v1 - vp) / (hb * w) := by
  ring

/-- The golden-rule expression for the absorbed power, counted for both spins and divided by Vol·F0²/2, equals 2·Nf·q²·v2/Vol times 2π/w³ times J0. -/
theorem conductivity_from_golden_rule_absorbed_power (w hb q F0 Vol Nf v2 J0 : ℝ) (hw : 0 < w) (hhb : 0 < hb) (hq : 0 < q) (hF0 : 0 < F0)
    (hVol : 0 < Vol) (hNf : 0 < Nf) (hv2 : 0 < v2) (hJ0 : 0 < J0) :
    2 * hb * w / (Vol * F0 ^ 2) * 2 * (2 * π / hb) * (q * F0 / (2 * hb * w ^ 2)) ^ 2 * (2 * Nf * v2 * hb ^ 2 * J0) = 2 * Nf * q ^ 2 * v2 / Vol * (2 * π / w ^ 3) * J0 := by
  field_simp

end PhononAssistedLightAbsorptionInA
